import Mathlib

/-!
# Band filling and optical absorption at finite temperature

In a semiconductor whose conduction band is partly filled, electrons block optical transitions into the states they occupy. Light of photon energy ħω lifts an electron from a valence-band state to a conduction-band state higher by ħω. The electrons are in thermal equilibrium at temperature T with a single Fermi level E_F, so a state of energy E is occupied with probability 1/(1 + exp((E − E_F)/(k_B T))). Net absorption, upward transitions minus stimulated emission, is proportional to the occupation of the initial state minus that of the final state.

The symbols are dimensionless: w = ħω/(k_B T) is the photon energy, x is the energy of the final state minus E_F, divided by k_B T, and p is E_F minus the energy of the final state, divided by k_B T.
-/

open Real

namespace BandFillingAndOpticalAbsorptionAt

/-- For a final state above the Fermi level, the occupation of the initial state minus that of the final state equals the probability that the final state is empty, times the occupation of the initial state, times 1 − exp(−w). -/
theorem occupation_difference_eq_empty_mul_filled_mul_thermal_factor (w x : ℝ) (hw : 0 < w) (hx : 0 < x) :
    1 / (1 + exp (x - w)) - 1 / (1 + exp x) = (1 - 1 / (1 + exp x)) / (1 + exp (x - w)) * (1 - exp (-w)) := by
  simp only [Real.exp_add, Real.exp_sub, Real.exp_neg]
  field_simp
  ring

/-- A conduction-band state lying p k_B T below the Fermi level, with p positive, is empty with probability 1/(1 + exp p). -/
theorem empty_probability_below_fermi_level (p : ℝ) (hp : 0 < p) :
    1 - 1 / (1 + exp (-p)) = 1 / (1 + exp p) := by
  simp only [Real.exp_add, Real.exp_sub, Real.exp_neg]
  field_simp
  ring

end BandFillingAndOpticalAbsorptionAt
